import Mathlib

/-!
# Temperature rise and reset current in a phase-change line

A line of phase-change material carries a steady current cur, uniform over the cross-section. L is its length, Ac its cross-sectional area, rho its electrical resistivity and kap its thermal conductivity, both independent of temperature and phase. Both ends are held at the ambient temperature Ts, no heat leaves through the sides, and Joule heat is the only source. The temperature at distance x from one end is Ts + rho·cur²/(2·kap·Ac²)·x·(L − x). f is the fraction of the length taken up by a central piece.

The reset current is the smallest steady current that holds a given central piece at or above the melting temperature Tₘ. For an ambient warmed from T₀ to Tₐ, still below Tₘ, y = (Tₐ − T₀)/(Tₘ − T₀), and the reset current changes by the factor √(1 − y).
-/

open Real

namespace TemperatureRiseAndResetCurrentIn

/-- At x = 0 the temperature profile takes the ambient value. -/
theorem profile_at_left_end_eq_ambient (L Ac rho kap cur Ts : ℝ) (hL : 0 < L) (hAc : 0 < Ac) (hrho : 0 < rho) (hkap : 0 < kap)
    (hcur : 0 < cur) (hTs : 0 < Ts) :
    Ts + rho * cur ^ 2 / (2 * kap * Ac ^ 2) * 0 * (L - 0) = Ts := by
  ring

/-- At x = L the temperature profile takes the ambient value. -/
theorem profile_at_right_end_eq_ambient (L Ac rho kap cur Ts : ℝ) (hL : 0 < L) (hAc : 0 < Ac) (hrho : 0 < rho) (hkap : 0 < kap)
    (hcur : 0 < cur) (hTs : 0 < Ts) :
    Ts + rho * cur ^ 2 / (2 * kap * Ac ^ 2) * L * (L - L) = Ts := by
  ring

/-- The temperature rise at the centre of the line equals the total Joule power, cur² times the electrical resistance rho·L/Ac, multiplied by the thermal resistance L/(8·kap·Ac). -/
theorem centre_rise_eq_joule_power_mul_thermal_resistance (L Ac rho kap cur Ts : ℝ) (hL : 0 < L) (hAc : 0 < Ac) (hrho : 0 < rho) (hkap : 0 < kap)
    (hcur : 0 < cur) (hTs : 0 < Ts) :
    Ts + rho * cur ^ 2 / (2 * kap * Ac ^ 2) * (L / 2) * (L - L / 2) - Ts = cur ^ 2 * (rho * L / Ac) * (L / (8 * kap * Ac)) := by
  ring

/-- At the edge x = (1 + f)L/2 of the central piece, the temperature rise above ambient is the Joule power times the thermal resistance times 1 − f². -/
theorem rise_at_right_edge_of_central_piece (L Ac rho kap cur Ts f : ℝ) (hL : 0 < L) (hAc : 0 < Ac) (hrho : 0 < rho) (hkap : 0 < kap)
    (hcur : 0 < cur) (hTs : 0 < Ts) (hf : 0 < f) :
    Ts + rho * cur ^ 2 / (2 * kap * Ac ^ 2) * ((1 + f) * L / 2) * (L - (1 + f) * L / 2) - Ts = cur ^ 2 * (rho * L / Ac) * (L / (8 * kap * Ac)) * (1 - f ^ 2) := by
  ring

/-- At the edge x = (1 − f)L/2 of the central piece, the temperature rise above ambient is the Joule power times the thermal resistance times 1 − f². -/
theorem rise_at_left_edge_of_central_piece (L Ac rho kap cur Ts f : ℝ) (hL : 0 < L) (hAc : 0 < Ac) (hrho : 0 < rho) (hkap : 0 < kap)
    (hcur : 0 < cur) (hTs : 0 < Ts) (hf : 0 < f) :
    Ts + rho * cur ^ 2 / (2 * kap * Ac ^ 2) * ((1 - f) * L / 2) * (L - (1 - f) * L / 2) - Ts = cur ^ 2 * (rho * L / Ac) * (L / (8 * kap * Ac)) * (1 - f ^ 2) := by
  ring

/-- The square of the straight-line estimate 1 − y/2 for the reset current ratio exceeds the squared ratio 1 − y by exactly y²/4. -/
theorem squared_linear_estimate_sub_squared_current_ratio (y : ℝ) (hy : 0 < y) :
    (1 - y / 2) ^ 2 - (1 - y) = y ^ 2 / 4 := by
  ring

end TemperatureRiseAndResetCurrentIn
